import Mathlib

/-!
# Growth rate of titanium dioxide in a trench with competitive adsorption

TiO₂ grows in a steady, isothermal trench from titanium isopropoxide (A) and water (B), consuming nA=1 and nB=2 molecules per formula unit. Both diffuse independently (diffusivities DA, DB) and compete for one kind of site at Langmuir equilibrium, with pressures pA, pB, adsorption constants KA, KB and coverages tA, tB. Rsym=tA·tB is the growth rate divided by its rate constant.

Write x=KA·pA, y=KB·pB, gA=nA/(DA·pA) and gB=nB/(DB·pB). Zall sums the statistical weights of two sites' nine states.

For constant diffusivities, x=x₀(1−s) and y=y₀(1−rh·s), where s (written sv) is A's fractional pressure drop from the mouth and rh is gB/gA at the mouth. Then d(ln Rsym)/ds = N/[(1−s)(1−rh·s)(1+x+y)], with slope numerator N=(1−rh)(x−y)−(1+rh)+2·rh·s.

The symbols xx, yy mean local values x, y in the two-site theorem, but mouth values x₀, y₀ in the theorems about N.
-/

open Real

namespace GrowthRateOfTitaniumDioxideIn

/-- At fixed water pressure, the reaction order in the alkoxide A, (pA/Rsym)·∂Rsym/∂pA, equals 1 − 2·tA. -/
theorem reaction_order_in_alkoxide (pA pB KA KB Rsym tA : ℝ) (hpA : 0 < pA) (hpB : 0 < pB) (hKA : 0 < KA) (hKB : 0 < KB)
    (eRsym : Rsym = KA * pA * KB * pB / (1 + KA * pA + KB * pB) ^ 2)
    (etA : tA = KA * pA / (1 + KA * pA + KB * pB)) :
    pA * deriv (fun pA ↦ KA * pA * KB * pB / (1 + KA * pA + KB * pB) ^ 2) pA / Rsym = 1 - 2 * tA := by
  subst etA eRsym
  have hder : HasDerivAt (fun pA ↦ KA * pA * KB * pB / (1 + KA * pA + KB * pB) ^ 2) _ pA :=
    ((((hasDerivAt_id' _).const_mul KA).mul_const KB).mul_const pB).fun_div (((((hasDerivAt_id' _).const_mul KA).const_add 1).add_const (KB * pB)).fun_pow 2) (by positivity)
  rw [hder.deriv]
  field_simp
  ring

/-- At fixed alkoxide pressure, the reaction order in water, (pB/Rsym)·∂Rsym/∂pB, equals 1 − 2·tB. -/
theorem reaction_order_in_water (pA pB KA KB Rsym tB : ℝ) (hpA : 0 < pA) (hpB : 0 < pB) (hKA : 0 < KA) (hKB : 0 < KB)
    (eRsym : Rsym = KA * pA * KB * pB / (1 + KA * pA + KB * pB) ^ 2)
    (etB : tB = KB * pB / (1 + KA * pA + KB * pB)) :
    pB * deriv (fun pB ↦ KA * pA * KB * pB / (1 + KA * pA + KB * pB) ^ 2) pB / Rsym = 1 - 2 * tB := by
  subst etB eRsym
  have hder : HasDerivAt (fun pB ↦ KA * pA * KB * pB / (1 + KA * pA + KB * pB) ^ 2) _ pB :=
    ((hasDerivAt_id' _).const_mul (KA * pA * KB)).fun_div ((((hasDerivAt_id' _).const_mul KB).const_add (1 + KA * pA)).fun_pow 2) (by positivity)
  rw [hder.deriv]
  field_simp
  ring

/-- Give a two-site state with NA alkoxide and NB water molecules the weight xx^NA·yy^NB and the value G = NA·gA + NB·gB. The weighted mean of G over all nine states, minus its value gA + gB for a reactive AB pair, equals (2·tA − 1)·gA + (2·tB − 1)·gB, with the coverages tA = xx/(1 + xx + yy) and tB = yy/(1 + xx + yy). -/
theorem two_site_mean_minus_reactive_pair_value (xx yy gA gB Zall : ℝ) (hxx : 0 < xx) (hyy : 0 < yy) (hgA : 0 < gA) (hgB : 0 < gB)
    (eZall : Zall = 1 + 2 * xx + 2 * yy + xx ^ 2 + yy ^ 2 + 2 * xx * yy) :
    (2 * xx * gA + 2 * yy * gB + 2 * xx ^ 2 * gA + 2 * yy ^ 2 * gB + 2 * xx * yy * (gA + gB)) / Zall - (gA + gB) = (2 * xx / (1 + xx + yy) - 1) * gA + (2 * yy / (1 + xx + yy) - 1) * gB := by
  subst eZall
  field_simp
  ring

/-- At s = 1, where the alkoxide pressure would reach zero, the slope numerator N equals −(1 − rh)(1 + y), with y = yy·(1 − rh). -/
theorem slope_numerator_at_alkoxide_exhaustion (xx yy rh : ℝ) (hxx : 0 < xx) (hyy : 0 < yy) (hrh : 0 < rh) :
    (1 - rh) * (xx * (1 - 1) - yy * (1 - rh * 1)) - (1 + rh) + 2 * rh * 1 = (-(1 - rh)) * (1 + yy * (1 - rh)) := by
  ring

/-- At s = 1/rh, where the water pressure would reach zero, the slope numerator N equals −(rh − 1)(1 + x), with x = xx·(1 − 1/rh). -/
theorem slope_numerator_at_water_exhaustion (xx yy rh : ℝ) (hxx : 0 < xx) (hyy : 0 < yy) (hrh : 0 < rh) :
    (1 - rh) * (xx * (1 - 1 / rh) - yy * (1 - rh * (1 / rh))) - (1 + rh) + 2 * rh * (1 / rh) = (-(rh - 1)) * (1 + xx * (1 - 1 / rh)) := by
  field_simp
  ring

/-- For rh = 1, where both pressures fall by the same fraction sv, the slope numerator N equals −2(1 − sv), whatever the positive mouth values xx and yy. -/
theorem slope_numerator_for_equal_relative_depletion (xx yy sv : ℝ) (hxx : 0 < xx) (hyy : 0 < yy) (hsv : 0 < sv) :
    (1 - 1) * (xx * (1 - sv) - yy * (1 - 1 * sv)) - (1 + 1) + 2 * 1 * sv = (-2) * (1 - sv) := by
  ring

end GrowthRateOfTitaniumDioxideIn
